import Mathlib

/-!
# Mean-square overlay of two wafer layers printed on a fleet of scanners

Two wafer layers are each printed on one of three scanners (two where stated). Overlay is upper minus lower placement error at one point. Each scanner leaves a fixed error, its fingerprint f1, f2, f3, on both layers, unless the upper layer's is b1, b2, b3, or fᵢ+ee (ee: mask error), or −fᵢ. Independent routing makes all nine scanner pairs equally likely; dedication prints both layers on one uniformly chosen scanner.

m3 and mb are the means of fᵢ and bᵢ, Cov their covariance (divisor 3), and V3 the sample variance of fᵢ (divisor 2). T3 sums (fⱼ−fᵢ)² over all nine pairs. Mall and Mdiag are mean-square overlays under independent routing and dedication. q is the probability of changing scanner; p and r are the lower and upper layers' probabilities of using scanner 1. With generating-function variable t, Zp = Σexp(t·fᵢ) and Kp = Σfᵢ·exp(t·fᵢ)/Zp.
-/

open Real

namespace MeanSquareOverlayOfTwoWafer

/-- For three scanners, the sum of the squared overlays over all ordered pairs equals 2·3 times the sum of the squared fingerprints minus twice the square of their sum. -/
theorem sum_of_squared_overlays_from_fingerprint_sums (f1 f2 f3 T3 : ℝ) (eT3 : T3 = 2 * ((f1 - f2) ^ 2 + (f1 - f3) ^ 2 + (f2 - f3) ^ 2)) :
    T3 = 2 * 3 * (f1 ^ 2 + f2 ^ 2 + f3 ^ 2) - 2 * (f1 + f2 + f3) ^ 2 := by
  subst eT3
  ring

/-- For three scanners under independent routing, the mean-square overlay T3/9 equals twice the sample variance of the fingerprints times (3 − 1)/3. -/
theorem mean_square_overlay_independent_routing (f1 f2 f3 T3 m3 V3 : ℝ) (eT3 : T3 = 2 * ((f1 - f2) ^ 2 + (f1 - f3) ^ 2 + (f2 - f3) ^ 2))
    (em3 : m3 = (f1 + f2 + f3) / 3)
    (eV3 : V3 = ((f1 - m3) ^ 2 + (f2 - m3) ^ 2 + (f3 - m3) ^ 2) / 2) :
    T3 / 9 = 2 * V3 * (3 - 1) / 3 := by
  subst eV3 em3 eT3
  ring

/-- If a wafer changes scanner with probability q > 0 and the six ordered pairs of different scanners are equally likely, the mean-square overlay q·T3/6 equals 2q times the sample variance. -/
theorem mean_square_overlay_with_change_probability (f1 f2 f3 q T3 m3 V3 : ℝ) (hq : 0 < q)
    (eT3 : T3 = 2 * ((f1 - f2) ^ 2 + (f1 - f3) ^ 2 + (f2 - f3) ^ 2))
    (em3 : m3 = (f1 + f2 + f3) / 3)
    (eV3 : V3 = ((f1 - m3) ^ 2 + (f2 - m3) ^ 2 + (f3 - m3) ^ 2) / 2) :
    q * T3 / 6 = 2 * q * V3 := by
  subst eV3 em3 eT3
  ring

/-- The derivative with respect to t of one layer's cumulant generating function, ln(Σexp(t·fᵢ)/3), equals Kp, the mean of the three fingerprints with weights exp(t·fᵢ)/Zp. -/
theorem cumulant_function_derivative_eq_weighted_mean (f1 f2 f3 t Zp Kp : ℝ) (eZp : Zp = exp (t * f1) + exp (t * f2) + exp (t * f3))
    (eKp : Kp = (f1 * exp (t * f1) + f2 * exp (t * f2) + f3 * exp (t * f3)) / Zp) :
    deriv (fun t ↦ log ((exp (t * f1) + exp (t * f2) + exp (t * f3)) / 3)) t = Kp := by
  subst eKp eZp
  have hder : HasDerivAt (fun t ↦ log ((exp (t * f1) + exp (t * f2) + exp (t * f3)) / 3)) _ t :=
    (((((hasDerivAt_id' _).mul_const f1).exp.fun_add ((hasDerivAt_id' _).mul_const f2).exp).fun_add ((hasDerivAt_id' _).mul_const f3).exp).div_const 3).log (by positivity)
  rw [hder.deriv]
  field_simp

/-- The derivative with respect to t of scanner 1's weight exp(t·f1)/Zp, with Zp varying with t, equals that weight times f1 − Kp. -/
theorem derivative_of_exponential_weight (f1 f2 f3 t Zp Kp : ℝ) (eZp : Zp = exp (t * f1) + exp (t * f2) + exp (t * f3))
    (eKp : Kp = (f1 * exp (t * f1) + f2 * exp (t * f2) + f3 * exp (t * f3)) / Zp) :
    deriv (fun t ↦ exp (t * f1) / (exp (t * f1) + exp (t * f2) + exp (t * f3))) t = exp (t * f1) / Zp * (f1 - Kp) := by
  subst eKp eZp
  have hder : HasDerivAt (fun t ↦ exp (t * f1) / (exp (t * f1) + exp (t * f2) + exp (t * f3))) _ t :=
    ((hasDerivAt_id' _).mul_const f1).exp.fun_div ((((hasDerivAt_id' _).mul_const f1).exp.fun_add ((hasDerivAt_id' _).mul_const f2).exp).fun_add ((hasDerivAt_id' _).mul_const f3).exp) (by positivity)
  rw [hder.deriv]
  field_simp

/-- For two scanners, let the lower and upper layers go independently to scanner 1 with positive probabilities p and r. The mean-square overlay is the sum of the two layers' variances, p(1 − p)(f1 − f2)² and r(1 − r)(b1 − b2)², plus the squared difference of their mean placement errors. -/
theorem two_scanner_mean_square_eq_variances_add_squared_mean (f1 f2 b1 b2 p r : ℝ) (hp : 0 < p) (hr : 0 < r) :
    p * r * (b1 - f1) ^ 2 + p * (1 - r) * (b2 - f1) ^ 2 + (1 - p) * r * (b1 - f2) ^ 2 + (1 - p) * (1 - r) * (b2 - f2) ^ 2 = p * (1 - p) * (f1 - f2) ^ 2 + r * (1 - r) * (b1 - b2) ^ 2 + (r * b1 + (1 - r) * b2 - p * f1 - (1 - p) * f2) ^ 2 := by
  ring

/-- For three scanners with lower-layer fingerprints fᵢ and upper-layer fingerprints bᵢ, the mean-square overlay under independent routing minus that under dedication is twice the covariance of the two layers' fingerprints. -/
theorem independent_sub_dedicated_eq_twice_covariance (f1 f2 f3 b1 b2 b3 m3 mb Cov Mall Mdiag : ℝ) (em3 : m3 = (f1 + f2 + f3) / 3)
    (emb : mb = (b1 + b2 + b3) / 3)
    (eCov : Cov = ((f1 - m3) * (b1 - mb) + (f2 - m3) * (b2 - mb) + (f3 - m3) * (b3 - mb)) / 3)
    (eMall : Mall = ((b1 - f1) ^ 2 + (b1 - f2) ^ 2 + (b1 - f3) ^ 2 + (b2 - f1) ^ 2 + (b2 - f2) ^ 2 + (b2 - f3) ^ 2 + (b3 - f1) ^ 2 + (b3 - f2) ^ 2 + (b3 - f3) ^ 2) / 9)
    (eMdiag : Mdiag = ((b1 - f1) ^ 2 + (b2 - f2) ^ 2 + (b3 - f3) ^ 2) / 3) :
    Mall - Mdiag = 2 * Cov := by
  subst eMdiag eMall eCov emb em3
  ring

/-- If the upper layer's fingerprints are fᵢ + ee, the covariance of the two layers' fingerprints across the three scanners is V3·(3 − 1)/3, whatever the mask error ee. -/
theorem covariance_with_mask_error (f1 f2 f3 ee m3 V3 : ℝ) (em3 : m3 = (f1 + f2 + f3) / 3)
    (eV3 : V3 = ((f1 - m3) ^ 2 + (f2 - m3) ^ 2 + (f3 - m3) ^ 2) / 2) :
    ((f1 - (f1 + f2 + f3) / 3) * (f1 + ee - (f1 + ee + (f2 + ee) + (f3 + ee)) / 3) + (f2 - (f1 + f2 + f3) / 3) * (f2 + ee - (f1 + ee + (f2 + ee) + (f3 + ee)) / 3) + (f3 - (f1 + f2 + f3) / 3) * (f3 + ee - (f1 + ee + (f2 + ee) + (f3 + ee)) / 3)) / 3 = V3 * (3 - 1) / 3 := by
  subst eV3 em3
  ring

/-- If the upper layer's fingerprints are fᵢ + ee, the mean-square overlay under independent routing among three scanners is 2·V3·(3 − 1)/3 + ee². -/
theorem mean_square_overlay_independent_with_mask_error (f1 f2 f3 ee m3 V3 : ℝ) (em3 : m3 = (f1 + f2 + f3) / 3)
    (eV3 : V3 = ((f1 - m3) ^ 2 + (f2 - m3) ^ 2 + (f3 - m3) ^ 2) / 2) :
    ((f1 + ee - f1) ^ 2 + (f1 + ee - f2) ^ 2 + (f1 + ee - f3) ^ 2 + (f2 + ee - f1) ^ 2 + (f2 + ee - f2) ^ 2 + (f2 + ee - f3) ^ 2 + (f3 + ee - f1) ^ 2 + (f3 + ee - f2) ^ 2 + (f3 + ee - f3) ^ 2) / 9 = 2 * V3 * (3 - 1) / 3 + ee ^ 2 := by
  subst eV3 em3
  ring

/-- If the upper layer's fingerprints are fᵢ + ee, the mean-square overlay under dedication is ee². -/
theorem mean_square_overlay_dedicated_with_mask_error (f1 f2 f3 ee : ℝ) :
    ((f1 + ee - f1) ^ 2 + (f2 + ee - f2) ^ 2 + (f3 + ee - f3) ^ 2) / 3 = ee ^ 2 := by
  ring

/-- If the upper layer's fingerprints are −fᵢ, the covariance of the two layers' fingerprints across the three scanners is −V3·(3 − 1)/3. -/
theorem covariance_of_opposite_fingerprints (f1 f2 f3 m3 V3 : ℝ) (em3 : m3 = (f1 + f2 + f3) / 3)
    (eV3 : V3 = ((f1 - m3) ^ 2 + (f2 - m3) ^ 2 + (f3 - m3) ^ 2) / 2) :
    ((f1 - (f1 + f2 + f3) / 3) * ((-f1) - ((-f1) + (-f2) + (-f3)) / 3) + (f2 - (f1 + f2 + f3) / 3) * ((-f2) - ((-f1) + (-f2) + (-f3)) / 3) + (f3 - (f1 + f2 + f3) / 3) * ((-f3) - ((-f1) + (-f2) + (-f3)) / 3)) / 3 = (-V3) * (3 - 1) / 3 := by
  subst eV3 em3
  ring

/-- If the upper layer's fingerprints are −fᵢ, the mean-square overlay under dedication minus that under independent routing among three scanners is 2·V3·(3 − 1)/3. -/
theorem dedicated_sub_independent_for_opposite_fingerprints (f1 f2 f3 m3 V3 : ℝ) (em3 : m3 = (f1 + f2 + f3) / 3)
    (eV3 : V3 = ((f1 - m3) ^ 2 + (f2 - m3) ^ 2 + (f3 - m3) ^ 2) / 2) :
    (((-f1) - f1) ^ 2 + ((-f2) - f2) ^ 2 + ((-f3) - f3) ^ 2) / 3 - (((-f1) - f1) ^ 2 + ((-f1) - f2) ^ 2 + ((-f1) - f3) ^ 2 + ((-f2) - f1) ^ 2 + ((-f2) - f2) ^ 2 + ((-f2) - f3) ^ 2 + ((-f3) - f1) ^ 2 + ((-f3) - f2) ^ 2 + ((-f3) - f3) ^ 2) / 9 = 2 * V3 * (3 - 1) / 3 := by
  subst eV3 em3
  ring

end MeanSquareOverlayOfTwoWafer
